import Mathlib

/-!
# Island nucleation on a strip between absorbing growth lines

A strip of full width ws and half-width b lies between two parallel lines that absorb all monomers reaching them; x is the position measured from its centre line. Monomers appear at a uniform rate Fs per area and diffuse with a constant coefficient Ds. Without other losses, their steady density is Fs(b² − x²)/(2Ds).

Stable islands nucleate at a rate proportional to the density to the power n + 1, where n is the critical cluster size. With u = x/b, the mean of u² weighted by this rate is 1/(2n + 5). Weak desorption multiplies the density by 1 − s²(5 − u²)/12 to order s², where s is b divided by the diffusion length before desorption. To this order, the strip's nucleation rate falls by the fraction s²(n + 1)(5 − 1/(2n + 5))/12. These expressions are taken as given.
-/

open Real

namespace IslandNucleationOnAStripBetween

/-- On the centre line x = 0 of a strip with half-width ws/2, the steady monomer density equals Fs·ws²/(8Ds). -/
theorem centre_line_density_in_terms_of_width (Ds Fs ws : ℝ) (hDs : 0 < Ds) (hFs : 0 < Fs) (hws : 0 < ws) :
    Fs * ((ws / 2) ^ 2 - 0 ^ 2) / (2 * Ds) = Fs * ws ^ 2 / (8 * Ds) := by
  ring

/-- For the steady parabolic profile, the diffusion current per length into the line at x = b, which is −Ds times the derivative of the density with respect to x there, equals Fs·b. -/
theorem edge_current_eq_supply_times_half_width (b Ds Fs : ℝ) (hb : 0 < b) (hDs : 0 < Ds) (hFs : 0 < Fs) :
    (-Ds) * deriv (fun x ↦ Fs * (b ^ 2 - x ^ 2) / (2 * Ds)) b = Fs * b := by
  have hder : HasDerivAt (fun x ↦ Fs * (b ^ 2 - x ^ 2) / (2 * Ds)) _ b :=
    ((((hasDerivAt_id' _).fun_pow 2).const_sub (b ^ 2)).const_mul Fs).div_const (2 * Ds)
  rw [hder.deriv]
  field_simp
  ring

/-- For n > 0, the expression (n + 1)(5 − 1/(2n + 5))/12, the coefficient of s² in the fractional decrease of the nucleation rate by desorption, equals (n + 1)(5n + 12)/(6(2n + 5)). -/
theorem desorption_correction_coefficient_closed_form (n : ℝ) (hn : 0 < n) :
    (n + 1) * (5 - 1 / (2 * n + 5)) / 12 = (n + 1) * (5 * n + 12) / (6 * (2 * n + 5)) := by
  field_simp
  ring

end IslandNucleationOnAStripBetween
